import Mathlib

/-!
# The Pekeris centrifugal replacement for a diatomic molecule

A diatomic molecule with bond length rₑ, rotational constant Bₑ and vibrational and rotational quantum numbers v, J has potential Dₑu², where u (usym, uu) is 1−y(r)/y(rₑ) and y = 1/(exp(ar)+q). Define xx = (r−rₑ)/rₑ, shape cc = q·exp(−a·rₑ), stiffness ss = a·rₑ/(1+cc), NN = √(Dₑ/Bₑ)/ss, el = BₑJ(J+1)/Dₑ, tt = v+½ and sg = tt/NN.

The expansions are ss·xx = u+psym·u²/2+msym·u³/3+nsym·u⁴/4+… and rₑ²/r² = 1+g1s·u+g2s·u²+g3s·u³+g4s·u⁴+…; their coefficient formulas are premises. The Pekeris replacement truncates the latter after u²; C0s is the truncation's value at u = 1.

Put PP = 2+el·(g1s+2·g2s) and LL = √(NN²(1+el·g2s)+cc²/4). The replaced wavefunction, |qy|^κ(1−qy)^ρ times a hypergeometric series, is assumed to vanish at the inner end of y's range. Series termination gives levels 1+el·C0s−Ksym²/NN² in units of Dₑ, with Ksym = (1+cc)κ. The leading error of the Dunham coefficient Y₂₁ is −3·Gs·Bₑ/(2·NN²).
-/

open Real

namespace ThePekerisCentrifugalReplacementForA

/-- For positive ss, cc and xx, the potential variable u, written as a function of the relative displacement xx, satisfies du/dxx = ss·(1−u)(1+cc·u). -/
theorem potential_variable_derivative (ss xx cc usym : ℝ) (hss : 0 < ss) (hxx : 0 < xx) (hcc : 0 < cc)
    (eusym : usym = 1 - (exp (ss * (1 + cc)) + cc * exp (ss * (1 + cc))) / (exp (ss * (1 + cc) * (1 + xx)) + cc * exp (ss * (1 + cc)))) :
    deriv (fun xx ↦ 1 - (exp (ss * (1 + cc)) + cc * exp (ss * (1 + cc))) / (exp (ss * (1 + cc) * (1 + xx)) + cc * exp (ss * (1 + cc)))) xx = ss * (1 - usym) * (1 + cc * usym) := by
  subst eusym
  have hder : HasDerivAt (fun xx ↦ 1 - (exp (ss * (1 + cc)) + cc * exp (ss * (1 + cc))) / (exp (ss * (1 + cc) * (1 + xx)) + cc * exp (ss * (1 + cc)))) _ xx :=
    ((hasDerivAt_const _ (exp (ss * (1 + cc)) + cc * exp (ss * (1 + cc)))).fun_div ((((hasDerivAt_id' _).const_add 1).const_mul (ss * (1 + cc))).exp.add_const (cc * exp (ss * (1 + cc)))) (by positivity)).const_sub 1
  rw [hder.deriv]
  field_simp
  ring

/-- For positive ss and cc and 0 < u < 1, the displacement xx = ln((1+cc·u)/(1−u))/(ss·(1+cc)) has derivative 1/(ss·(1−u)(1+cc·u)) with respect to u. -/
theorem displacement_derivative_in_potential_variable (ss cc uu : ℝ) (hss : 0 < ss) (hcc : 0 < cc) (huu : 0 < uu) (hne : 1 - uu ≠ 0)
    (hne1 : ss * (1 - uu) * (1 + cc * uu) ≠ 0) :
    deriv (fun uu ↦ log ((1 + cc * uu) / (1 - uu)) / (ss * (1 + cc))) uu = 1 / (ss * (1 - uu) * (1 + cc * uu)) := by
  have hder : HasDerivAt (fun uu ↦ log ((1 + cc * uu) / (1 - uu)) / (ss * (1 + cc))) _ uu :=
    (((((hasDerivAt_id' _).const_mul cc).const_add 1).fun_div ((hasDerivAt_id' _).const_sub 1) hne).log (by positivity)).div_const (ss * (1 + cc))
  rw [hder.deriv]
  field_simp
  ring

/-- For positive ss, cc and u, the Pekeris replacement 1 + g1s·u + g2s·u² equals C0s − (g1s+2·g2s)(1−u) + g2s·(1−u)², with C0s = 1 − (3−cc)/ss + 3/ss². -/
theorem pekeris_replacement_as_quadratic_in_one_minus_u (ss cc uu C0s g1s psym g2s : ℝ) (hss : 0 < ss) (hcc : 0 < cc) (huu : 0 < uu)
    (eC0s : C0s = 1 - (3 - cc) / ss + 3 / ss ^ 2) (eg1s : g1s = (-2) / ss)
    (epsym : psym = 1 - cc) (eg2s : g2s = 3 / ss ^ 2 - psym / ss) :
    1 + g1s * uu + g2s * uu ^ 2 = C0s - (g1s + 2 * g2s) * (1 - uu) + g2s * (1 - uu) ^ 2 := by
  subst eg2s epsym eg1s eC0s
  ring

/-- For positive ss, cc, el and u, the replaced effective potential in units of Dₑ, u² + el·(1 + g1s·u + g2s·u²), equals 1 + el·C0s − PP·(1−u) + (1+el·g2s)(1−u)². -/
theorem replaced_effective_potential_as_quadratic_in_one_minus_u (ss el cc uu C0s g1s psym g2s : ℝ) (hss : 0 < ss) (hel : 0 < el) (hcc : 0 < cc)
    (huu : 0 < uu) (eC0s : C0s = 1 - (3 - cc) / ss + 3 / ss ^ 2) (eg1s : g1s = (-2) / ss)
    (epsym : psym = 1 - cc) (eg2s : g2s = 3 / ss ^ 2 - psym / ss) :
    uu ^ 2 + el * (1 + g1s * uu + g2s * uu ^ 2) = 1 + el * C0s - (2 + el * (g1s + 2 * g2s)) * (1 - uu) + (1 + el * g2s) * (1 - uu) ^ 2 := by
  subst eg2s epsym eg1s eC0s
  ring

/-- Take κ+ρ = LL/cc − tt, nonzero, and κ²−ρ² = NN²·PP/(cc·(1+cc)) − (LL²−cc²/4)/cc², with cc, tt, LL, PP and NN positive. Then (1+cc)/2 times [κ+ρ + (κ²−ρ²)/(κ+ρ)] equals Ksym = (NN²·PP − (1+cc)(2·LL·tt − cc·(tt²+¼)))/(2(LL − cc·tt)). -/
theorem scaled_decay_exponent_from_termination_condition (tt LL PP NN cc Ksym : ℝ) (htt : 0 < tt) (hLL : 0 < LL) (hPP : 0 < PP) (hNN : 0 < NN)
    (hcc : 0 < cc) (hne : 2 * (LL - cc * tt) ≠ 0) (hne1 : LL / cc - tt ≠ 0)
    (eKsym : Ksym = (NN ^ 2 * PP - (1 + cc) * (2 * LL * tt - cc * (tt ^ 2 + 1 / 4))) / (2 * (LL - cc * tt))) :
    (1 + cc) / 2 * (LL / cc - tt + (NN ^ 2 * PP / (cc * (1 + cc)) - (LL ^ 2 - cc ^ 2 / 4) / cc ^ 2) / (LL / cc - tt)) = Ksym := by
  subst eKsym
  field_simp
  ring

/-- For positive ss and cc, the large-NN form of the level formula at el = 0, in units of Dₑ, has derivative 2 with respect to sg at sg = 0. -/
theorem rotationless_level_slope_at_well_bottom_is_two (ss cc : ℝ) (hss : 0 < ss) (hcc : 0 < cc)
    (hne : 2 * (√(1 + 0 * (3 / ss ^ 2 - (1 - cc) / ss)) - cc * 0) ≠ 0) :
    deriv (fun sg ↦ 1 + 0 * (1 - (3 - cc) / ss + 3 / ss ^ 2) - ((2 + 0 * ((-2) / ss + 2 * (3 / ss ^ 2 - (1 - cc) / ss)) - (1 + cc) * (2 * √(1 + 0 * (3 / ss ^ 2 - (1 - cc) / ss)) * sg - cc * sg ^ 2)) / (2 * (√(1 + 0 * (3 / ss ^ 2 - (1 - cc) / ss)) - cc * sg))) ^ 2) 0 = 2 := by
  have hder : HasDerivAt (fun sg ↦ 1 + 0 * (1 - (3 - cc) / ss + 3 / ss ^ 2) - ((2 + 0 * ((-2) / ss + 2 * (3 / ss ^ 2 - (1 - cc) / ss)) - (1 + cc) * (2 * √(1 + 0 * (3 / ss ^ 2 - (1 - cc) / ss)) * sg - cc * sg ^ 2)) / (2 * (√(1 + 0 * (3 / ss ^ 2 - (1 - cc) / ss)) - cc * sg))) ^ 2) _ 0 :=
    (((((((hasDerivAt_id' _).const_mul (2 * √(1 + 0 * (3 / ss ^ 2 - (1 - cc) / ss)))).fun_sub (((hasDerivAt_id' _).fun_pow 2).const_mul cc)).const_mul (1 + cc)).const_sub (2 + 0 * ((-2) / ss + 2 * (3 / ss ^ 2 - (1 - cc) / ss)))).fun_div ((((hasDerivAt_id' _).const_mul cc).const_sub (√(1 + 0 * (3 / ss ^ 2 - (1 - cc) / ss)))).const_mul 2) (by positivity)).fun_pow 2).const_sub (1 + 0 * (1 - (3 - cc) / ss + 3 / ss ^ 2))
  rw [hder.deriv]
  simp
  ring

/-- For positive ss and cc, the combination psym·g3s + g4s in the leading error of Y₂₁ equals Gs = 5/ss⁴ − 10·psym/ss³ + (15·psym²+8·msym)/(4·ss²) − (4·psym·msym+3·nsym)/(6·ss). -/
theorem y21_error_factor_in_powers_of_inverse_stiffness (ss cc msym nsym psym Gs g3s g4s : ℝ) (hss : 0 < ss) (hcc : 0 < cc)
    (emsym : msym = 1 - cc + cc ^ 2) (ensym : nsym = (1 - cc) * (1 + cc ^ 2))
    (epsym : psym = 1 - cc)
    (eGs : Gs = 5 / ss ^ 4 - 10 * psym / ss ^ 3 + (15 * psym ^ 2 + 8 * msym) / (4 * ss ^ 2) - (4 * psym * msym + 3 * nsym) / (6 * ss))
    (eg3s : g3s = (-4) / ss ^ 3 + 3 * psym / ss ^ 2 - 2 * msym / (3 * ss))
    (eg4s : g4s = 5 / ss ^ 4 - 6 * psym / ss ^ 3 + (3 * psym ^ 2 + 8 * msym) / (4 * ss ^ 2) - nsym / (2 * ss)) :
    psym * g3s + g4s = Gs := by
  subst eg4s eg3s eGs epsym ensym emsym
  ring

/-- For positive ss and cc and nonzero denominators, the value el = −2/(g1s+2·g2s), at which the coefficient PP of the replaced potential vanishes, equals ss²/((2−cc)·ss − 3). -/
theorem critical_rotation_of_replaced_well (ss cc g1s psym g2s : ℝ) (hss : 0 < ss) (hcc : 0 < cc) (hne : g1s + 2 * g2s ≠ 0)
    (hne1 : (2 - cc) * ss - 3 ≠ 0) (eg1s : g1s = (-2) / ss) (epsym : psym = 1 - cc)
    (eg2s : g2s = 3 / ss ^ 2 - psym / ss) :
    (-2) / (g1s + 2 * g2s) = ss ^ 2 / ((2 - cc) * ss - 3) := by
  subst eg2s epsym eg1s
  grind

/-- For positive ss and cc with cc ≠ 3, the derivative of C0s with respect to the stiffness ss is (3−cc)(ss − 6/(3−cc))/ss³. -/
theorem asymptotic_constant_derivative_in_stiffness (ss cc : ℝ) (hss : 0 < ss) (hcc : 0 < cc) (hne : 3 - cc ≠ 0) :
    deriv (fun ss ↦ 1 - (3 - cc) / ss + 3 / ss ^ 2) ss = (3 - cc) * (ss - 6 / (3 - cc)) / ss ^ 3 := by
  have hder : HasDerivAt (fun ss ↦ 1 - (3 - cc) / ss + 3 / ss ^ 2) _ ss :=
    (((hasDerivAt_const _ (3 - cc)).fun_div (hasDerivAt_id' _) (by positivity)).const_sub 1).fun_add ((hasDerivAt_const _ 3).fun_div ((hasDerivAt_id' _).fun_pow 2) (by positivity))
  rw [hder.deriv]
  field_simp
  ring

/-- For positive cc ≠ 3, the value of C0s at ss = 6/(3−cc) is 1 − (3−cc)²/12. -/
theorem asymptotic_constant_at_stationary_stiffness (cc : ℝ) (hcc : 0 < cc) (hne : 6 / (3 - cc) ≠ 0) (hne1 : 3 - cc ≠ 0)
    (hne2 : (6 / (3 - cc)) ^ 2 ≠ 0) :
    1 - (3 - cc) / (6 / (3 - cc)) + 3 / (6 / (3 - cc)) ^ 2 = 1 - (3 - cc) ^ 2 / 12 := by
  field_simp
  ring

/-- At cc = 0 and el = 0, with ss and sg positive, the large-NN form of the level formula reduces to the Morse expression 2·sg − sg², in units of Dₑ. -/
theorem rotationless_levels_at_zero_shape_are_morse_levels (ss sg : ℝ) (hss : 0 < ss) (hsg : 0 < sg)
    (hne : 2 * (√(1 + 0 * (3 / ss ^ 2 - (1 - 0) / ss)) - 0 * sg) ≠ 0) :
    1 + 0 * (1 - (3 - 0) / ss + 3 / ss ^ 2) - ((2 + 0 * ((-2) / ss + 2 * (3 / ss ^ 2 - (1 - 0) / ss)) - (1 + 0) * (2 * √(1 + 0 * (3 / ss ^ 2 - (1 - 0) / ss)) * sg - 0 * sg ^ 2)) / (2 * (√(1 + 0 * (3 / ss ^ 2 - (1 - 0) / ss)) - 0 * sg))) ^ 2 = 2 * sg - sg ^ 2 := by
  simp
  ring

/-- For positive cc, the discriminant 9·psym² − 32·msym/3 of ss³·g3s, viewed as a quadratic in ss, equals −(5 + 22·cc + 5·cc²)/3. -/
theorem discriminant_of_scaled_cubic_coefficient (cc msym psym : ℝ) (hcc : 0 < cc) (emsym : msym = 1 - cc + cc ^ 2)
    (epsym : psym = 1 - cc) :
    9 * psym ^ 2 - 32 * msym / 3 = (-(5 + 22 * cc + 5 * cc ^ 2)) / 3 := by
  subst epsym emsym
  ring

end ThePekerisCentrifugalReplacementForA
